import Mathlib

/-!
# Oxygen vacancies on a polar LaGaO₃ film

A polar LaGaO₃ film on SrTiO₃ exchanges oxygen with a gas. Each neutral oxygen atom removed from the surface leaves two electrons, which move to the interface. The film is a linear dielectric with charge sheets at its two faces and no field outside. The vacancy density is continuous, and configurational entropy is left out.

ts is the film thickness, ep its absolute permittivity, q the elementary charge, and P the magnitude of the effective charge per area at each face without vacancies. ns is the number of vacancies per area. Cs is the energy cost of an isolated vacancy at zero film field, including the oxygen chemical potential. Repulsion and band filling add gs·ns²/2 per area. nst is the density at which the grand potential is stationary; it is the equilibrium density for films thicker than the critical thickness ep·Cs/(2·q·P).
-/

open Real

namespace OxygenVacanciesOnAPolarLagao

/-- The derivative of the grand potential per area with respect to the vacancy density is the zero-field cost plus the repulsion and band-filling term, minus the energy gained when two electrons cross the potential drop of the film. -/
theorem deriv_grand_potential_eq_vacancy_formation_energy (Cs gs ts ns P q ep : ℝ) (hCs : 0 < Cs) (hgs : 0 < gs) (hts : 0 < ts) (hns : 0 < ns)
    (hP : 0 < P) (hq : 0 < q) (hep : 0 < ep) :
    deriv (fun ns ↦ Cs * ns + gs * ns ^ 2 / 2 + ts * (P - 2 * q * ns) ^ 2 / (2 * ep)) ns = Cs + gs * ns - 2 * q * ts * (P - 2 * q * ns) / ep := by
  have hder : HasDerivAt (fun ns ↦ Cs * ns + gs * ns ^ 2 / 2 + ts * (P - 2 * q * ns) ^ 2 / (2 * ep)) _ ns :=
    (((hasDerivAt_id' _).const_mul Cs).fun_add ((((hasDerivAt_id' _).fun_pow 2).const_mul gs).div_const 2)).fun_add ((((((hasDerivAt_id' _).const_mul (2 * q)).const_sub P).fun_pow 2).const_mul ts).div_const (2 * ep))
  rw [hder.deriv]
  ring

/-- The vacancy density nst, given in terms of the film thickness and the critical thickness, equals the net energy gain of the first vacancy divided by gs + 4·q²·ts/ep, the curvature of the grand potential. -/
theorem stationary_density_eq_energy_gain_div_curvature (Cs gs ts P q ep nst : ℝ) (hCs : 0 < Cs) (hgs : 0 < gs) (hts : 0 < ts) (hP : 0 < P)
    (hq : 0 < q) (hep : 0 < ep)
    (enst : nst = P / (2 * q) * (ts - ep * Cs / (2 * q * P)) / (ts + gs * ep / (4 * q ^ 2))) :
    nst = (2 * q * P * ts / ep - Cs) / (gs + 4 * q ^ 2 * ts / ep) := by
  subst enst
  field_simp
  ring

/-- At the vacancy density nst, the grand potential per area equals its vacancy-free value minus the square of the first vacancy's net energy gain divided by twice the curvature gs + 4·q²·ts/ep. -/
theorem grand_potential_at_stationary_density (Cs gs ts P q ep nst : ℝ) (hCs : 0 < Cs) (hgs : 0 < gs) (hts : 0 < ts) (hP : 0 < P)
    (hq : 0 < q) (hep : 0 < ep)
    (enst : nst = P / (2 * q) * (ts - ep * Cs / (2 * q * P)) / (ts + gs * ep / (4 * q ^ 2))) :
    Cs * nst + gs * nst ^ 2 / 2 + ts * (P - 2 * q * nst) ^ 2 / (2 * ep) = Cs * 0 + gs * 0 ^ 2 / 2 + ts * (P - 2 * q * 0) ^ 2 / (2 * ep) - (2 * q * P * ts / ep - Cs) ^ 2 / (2 * (gs + 4 * q ^ 2 * ts / ep)) := by
  subst enst
  field_simp
  ring

end OxygenVacanciesOnAPolarLagao
